import Mathlib

/-!
# Oxidation of a silicon body: interface condition and surface transfer factor

A silicon body oxidizes from its surface: an unreacted core of radius a lies inside a stress-free oxide shell of outer radius b. A dilute oxidant diffuses steadily through the shell with diffusivity D and reacts at the core with first-order rate constant ks. As is the length 2D/ks.

For a sphere whose outer surface is in equilibrium with the gas, the oxidant concentration at radius r, divided by its solubility, is c(r) = (As + 2a(1 − a/r))/(As + 2a(1 − a/b)).

Alternatively, the oxidant enters through the outer surface with a finite transfer coefficient hs. Then ms is the ratio of interface area to outer area, averaged over the core radius from zero to its initial value; it is 1 for a slab. The part of the complete oxidation time that is linear in the initial radius is proportional to 1/ks + ms/hs.
-/

open Real

namespace OxidationOfASiliconBodyInterface

/-- At the interface r = a, the radial derivative of the reduced concentration c(r) in the spherical shell equals 2c(a)/As. This is the condition that diffusion supplies the oxidant consumed by the reaction. -/
theorem sphere_profile_satisfies_interface_condition (a b As : ℝ) (ha : 0 < a) (hb : 0 < b) (hAs : 0 < As)
    (hne : As + 2 * a * (1 - a / b) ≠ 0) :
    deriv (fun r ↦ (As + 2 * a * (1 - a / r)) / (As + 2 * a * (1 - a / b))) a = 2 * ((As + 2 * a * (1 - a / a)) / (As + 2 * a * (1 - a / b))) / As := by
  have hder : HasDerivAt (fun r ↦ (As + 2 * a * (1 - a / r)) / (As + 2 * a * (1 - a / b))) _ a :=
    (((((hasDerivAt_const _ a).fun_div (hasDerivAt_id' _) (by positivity)).const_sub 1).const_mul (2 * a)).const_add As).div_const (As + 2 * a * (1 - a / b))
  rw [hder.deriv]
  field_simp
  ring

/-- For positive ks, hs and ms, the combined reaction and surface transfer resistance 1/ks + ms/hs, divided by its planar value 1/ks + 1/hs, equals (hs + ms·ks)/(hs + ks). -/
theorem reaction_and_transfer_resistance_ratio_to_planar (ks hs ms : ℝ) (hks : 0 < ks) (hhs : 0 < hs) (hms : 0 < ms) :
    (1 / ks + ms / hs) / (1 / ks + 1 / hs) = (hs + ms * ks) / (hs + ks) := by
  field_simp

end OxidationOfASiliconBodyInterface
